import Mathlib

/-!
# Stress-limited oxidation of silicon pillars: hoop stress and inversion of two rates

A rigid cylindrical silicon core of radius ra carries an oxide shell, an incompressible Newtonian fluid of viscosity et in slow, axisymmetric plane flow. The silicon surface recedes at speed vv, one volume of silicon becomes gm volumes of oxide, and r is the distance from the axis.

Two pillars with equal core radius and temperature have recession speeds p and q. Each speed v is assumed to obey v = v₀·exp(−S·β·v), with shared stress-free rate v₀ and feedback strength S. The geometry factor β is 1 − (core radius)²/(outer oxide radius)², called b1 for the first pillar and b2 for the second. Se is the value of S inferred from the two speeds, W1e = Se·b1·p and W2e = Se·b2·q are the feedback exponents, and lam is a common factor on both speeds.
-/

open Real

namespace StressLimitedOxidationOfSiliconPillars

/-- For the radial oxide velocity (gm − 1)·vv·ra/r, the Newtonian hoop stress exceeds the radial stress by 4·et·(gm − 1)·vv·ra/r². -/
theorem hoop_minus_radial_stress_in_oxide (r ra et gm vv : ℝ) (hr : 0 < r) (hra : 0 < ra) (het : 0 < et) (hgm : 0 < gm)
    (hvv : 0 < vv) :
    2 * et * ((gm - 1) * vv * ra / r) / r - 2 * et * deriv (fun r ↦ (gm - 1) * vv * ra / r) r = 4 * et * (gm - 1) * vv * ra / r ^ 2 := by
  have hder : HasDerivAt (fun r ↦ (gm - 1) * vv * ra / r) _ r :=
    (hasDerivAt_const _ ((gm - 1) * vv * ra)).fun_div (hasDerivAt_id' _) (by positivity)
  rw [hder.deriv]
  ring

/-- The relative change of the inferred feedback strength Se per relative change of the first pillar's rate p, with q held fixed, is (1 + W1e)/(W2e − W1e). -/
theorem relative_sensitivity_of_feedback_strength_to_first_rate (p q b1 b2 Se W1e W2e : ℝ) (hp : 0 < p) (hq : 0 < q) (hb1 : 0 < b1) (hb2 : 0 < b2)
    (hne : b2 * q - b1 * p ≠ 0) (hne1 : Se ≠ 0) (hne2 : W2e - W1e ≠ 0)
    (eSe : Se = log (p / q) / (b2 * q - b1 * p)) (eW1e : W1e = Se * b1 * p)
    (eW2e : W2e = Se * b2 * q) :
    p * deriv (fun p ↦ log (p / q) / (b2 * q - b1 * p)) p / Se = (1 + W1e) / (W2e - W1e) := by
  subst eW2e eW1e eSe
  have hder : HasDerivAt (fun p ↦ log (p / q) / (b2 * q - b1 * p)) _ p :=
    (((hasDerivAt_id' _).div_const q).log (by positivity)).fun_div (((hasDerivAt_id' _).const_mul b1).const_sub (b2 * q)) hne
  rw [hder.deriv]
  grind

/-- The relative change of the inferred stress-free rate v₀, whose logarithm is log p + Se·b1·p, per relative change of p at fixed q is W2e·(1 + W1e)/(W2e − W1e). -/
theorem relative_sensitivity_of_stress_free_rate_to_first_rate (p q b1 b2 Se W1e W2e : ℝ) (hp : 0 < p) (hq : 0 < q) (hb1 : 0 < b1) (hb2 : 0 < b2)
    (hne : b2 * q - b1 * p ≠ 0) (hne1 : W2e - W1e ≠ 0)
    (eSe : Se = log (p / q) / (b2 * q - b1 * p)) (eW1e : W1e = Se * b1 * p)
    (eW2e : W2e = Se * b2 * q) :
    p * deriv (fun p ↦ log p + log (p / q) / (b2 * q - b1 * p) * b1 * p) p = W2e * (1 + W1e) / (W2e - W1e) := by
  subst eW2e eW1e eSe
  have hder : HasDerivAt (fun p ↦ log p + log (p / q) / (b2 * q - b1 * p) * b1 * p) _ p :=
    ((hasDerivAt_id' _).log (by positivity)).fun_add ((((((hasDerivAt_id' _).div_const q).log (by positivity)).fun_div (((hasDerivAt_id' _).const_mul b1).const_sub (b2 * q)) hne).mul_const b1).fun_mul (hasDerivAt_id' _))
  rw [hder.deriv]
  grind

/-- The relative change of the first pillar's feedback exponent W1e per relative change of its own rate p, with q held fixed, is (1 + W2e)/(W2e − W1e). -/
theorem relative_sensitivity_of_first_exponent_to_first_rate (p q b1 b2 Se W1e W2e : ℝ) (hp : 0 < p) (hq : 0 < q) (hb1 : 0 < b1) (hb2 : 0 < b2)
    (hne : b2 * q - b1 * p ≠ 0) (hne1 : W1e ≠ 0) (hne2 : W2e - W1e ≠ 0)
    (eSe : Se = log (p / q) / (b2 * q - b1 * p)) (eW1e : W1e = Se * b1 * p)
    (eW2e : W2e = Se * b2 * q) :
    p * deriv (fun p ↦ log (p / q) / (b2 * q - b1 * p) * b1 * p) p / W1e = (1 + W2e) / (W2e - W1e) := by
  subst eW2e eW1e eSe
  have hder : HasDerivAt (fun p ↦ log (p / q) / (b2 * q - b1 * p) * b1 * p) _ p :=
    (((((hasDerivAt_id' _).div_const q).log (by positivity)).fun_div (((hasDerivAt_id' _).const_mul b1).const_sub (b2 * q)) hne).mul_const b1).fun_mul (hasDerivAt_id' _)
  rw [hder.deriv]
  grind

/-- Multiplying both measured rates by the same positive factor lam leaves the second pillar's inferred feedback exponent W2e unchanged. -/
theorem second_exponent_invariant_under_common_rate_scaling (p q b1 b2 lam Se W2e : ℝ) (hp : 0 < p) (hq : 0 < q) (hb1 : 0 < b1) (hb2 : 0 < b2)
    (hlam : 0 < lam) (hne : b2 * q - b1 * p ≠ 0) (hne1 : b2 * lam * q - b1 * lam * p ≠ 0)
    (eSe : Se = log (p / q) / (b2 * q - b1 * p)) (eW2e : W2e = Se * b2 * q) :
    log (lam * p / (lam * q)) / (b2 * lam * q - b1 * lam * p) * b2 * lam * q = W2e := by
  subst eW2e eSe
  field_simp

end StressLimitedOxidationOfSiliconPillars
